import Mathlib

/-!
# Elastic-constant identities for a crack on the interface between two materials

A crack lies on the interface between material 1 (above) and material 2 (below), both homogeneous, isotropic and linearly elastic, in static plane strain. Their shear moduli μ₁, μ₂ are m1s, m2s, and their Kolosov constants κ₁, κ₂ are q1s, q2s (κ = 3 − 4ν, with Poisson ratio ν); all four are positive. The plane-strain moduli E₁′, E₂′ are y1s, y2s, with E′ = 8μ/(κ + 1), and yss is their harmonic mean E*. The Dundurs parameters α and β are als and bes. Near the tip, the Kolosov–Muskhelishvili potentials are (1 + β)f above the interface and (1 − β)f below it, for one analytic function f. The variables fa and fb stand for its boundary values f⁺ from above and f⁻ from below; these are complex in general, but are taken here as positive real numbers.
-/

open Real

namespace ElasticConstantIdentitiesForACrack

/-- The elastic constants of the two materials satisfy κ₁/(2μ₁) + 1/(2μ₂) = 4(1 − β)/E*. -/
theorem compliance_sum_eq_one_sub_beta (m1s m2s q1s q2s bes y1s y2s yss : ℝ) (hm1s : 0 < m1s) (hm2s : 0 < m2s) (hq1s : 0 < q1s)
    (hq2s : 0 < q2s)
    (ebes : bes = (m1s * (q2s - 1) - m2s * (q1s - 1)) / (m1s * (q2s + 1) + m2s * (q1s + 1)))
    (ey1s : y1s = 8 * m1s / (q1s + 1)) (ey2s : y2s = 8 * m2s / (q2s + 1))
    (eyss : yss = 2 / (1 / y1s + 1 / y2s)) :
    q1s / (2 * m1s) + 1 / (2 * m2s) = 4 * (1 - bes) / yss := by
  subst eyss ey2s ey1s ebes
  field_simp
  ring

/-- The elastic constants of the two materials satisfy 1/(2μ₁) + κ₂/(2μ₂) = 4(1 + β)/E*. -/
theorem compliance_sum_eq_one_add_beta (m1s m2s q1s q2s bes y1s y2s yss : ℝ) (hm1s : 0 < m1s) (hm2s : 0 < m2s) (hq1s : 0 < q1s)
    (hq2s : 0 < q2s)
    (ebes : bes = (m1s * (q2s - 1) - m2s * (q1s - 1)) / (m1s * (q2s + 1) + m2s * (q1s + 1)))
    (ey1s : y1s = 8 * m1s / (q1s + 1)) (ey2s : y2s = 8 * m2s / (q2s + 1))
    (eyss : yss = 2 / (1 / y1s + 1 / y2s)) :
    1 / (2 * m1s) + q2s / (2 * m2s) = 4 * (1 + bes) / yss := by
  subst eyss ey2s ey1s ebes
  field_simp
  ring

/-- For positive real f⁺ and f⁻, the expression for the displacement derivative along the interface on the upper side, [κ₁(1 + β)f⁺ − (1 − β)f⁻]/(2μ₁), minus that on the lower side, [κ₂(1 − β)f⁻ − (1 + β)f⁺]/(2μ₂), equals 4(1 − β²)(f⁺ − f⁻)/E*. -/
theorem displacement_gradient_jump_expression_eq (m1s m2s q1s q2s fa fb bes y1s y2s yss : ℝ) (hm1s : 0 < m1s) (hm2s : 0 < m2s)
    (hq1s : 0 < q1s) (hq2s : 0 < q2s) (hfa : 0 < fa) (hfb : 0 < fb)
    (ebes : bes = (m1s * (q2s - 1) - m2s * (q1s - 1)) / (m1s * (q2s + 1) + m2s * (q1s + 1)))
    (ey1s : y1s = 8 * m1s / (q1s + 1)) (ey2s : y2s = 8 * m2s / (q2s + 1))
    (eyss : yss = 2 / (1 / y1s + 1 / y2s)) :
    (q1s * (1 + bes) * fa - (1 - bes) * fb) / (2 * m1s) - (q2s * (1 - bes) * fb - (1 + bes) * fa) / (2 * m2s) = 4 * (1 - bes ^ 2) * (fa - fb) / yss := by
  subst eyss ey2s ey1s ebes
  field_simp
  ring

/-- The ratio of the mean modulus to the plane-strain modulus of material 1 is E*/E₁′ = 1 − α. -/
theorem mean_modulus_ratio_eq_one_sub_alpha (m1s m2s q1s q2s y1s y2s als yss : ℝ) (hm1s : 0 < m1s) (hm2s : 0 < m2s) (hq1s : 0 < q1s)
    (hq2s : 0 < q2s) (ey1s : y1s = 8 * m1s / (q1s + 1)) (ey2s : y2s = 8 * m2s / (q2s + 1))
    (eals : als = (y1s - y2s) / (y1s + y2s)) (eyss : yss = 2 / (1 / y1s + 1 / y2s)) :
    yss / y1s = 1 - als := by
  subst eyss eals ey2s ey1s
  field_simp
  ring

end ElasticConstantIdentitiesForACrack
